import Mathlib

/-!
# Coverage of titanium by hemispherical Cu₆Sn₅ scallops

Cu₆Sn₅ scallops sit on flat titanium under liquid Sn-Ag solder. Each scallop is a hemisphere with its flat face on the titanium, and titanium without compound above it is called bare. w is the compound volume per pad area, a length, and stays constant as the scallops coarsen. For equal scallops whose bases do not overlap, R is their radius.

For equal scallops that overlap in a hexagonal array, p is the centre spacing divided by twice the radius, with √3/2 ≤ p ≤ 1. Each scallop is then cut by the six sides of its hexagonal cell, and volumes are in units of the radius cubed. For scallops of unequal size, a and b are the radii of two of them.
-/

open Real

namespace CoverageOfTitaniumByHemisphericalCu

/-- The base area πR² times the number of scallops per pad area, w/(2πR³/3), gives the covered fraction 3w/(2R). -/
theorem covered_fraction_of_separate_scallops (R w : ℝ) (hR : 0 < R) (hw : 0 < w) :
    π * R ^ 2 * w / (2 * π * R ^ 3 / 3) = 3 * w / (2 * R) := by
  field_simp

/-- The derivative of the bare fraction 1 − 3w/(2R) with respect to R, at fixed w, is 3w/(2R²). -/
theorem deriv_bare_fraction_wrt_radius (R w : ℝ) (hR : 0 < R) (hw : 0 < w) :
    deriv (fun R ↦ 1 - 3 * w / (2 * R)) R = 3 * w / (2 * R ^ 2) := by
  have hder : HasDerivAt (fun R ↦ 1 - 3 * w / (2 * R)) _ R :=
    ((hasDerivAt_const _ (3 * w)).fun_div ((hasDerivAt_id' _).const_mul 2) (by positivity)).const_sub 1
  rw [hder.deriv]
  ring

/-- Subtracting the six cut-off parts, with total volume π(2 − 3p + p³), from the hemisphere volume 2π/3 leaves π(3p − p³ − 4/3). -/
theorem scallop_volume_within_hexagonal_cell (p : ℝ) (hp : 0 < p) :
    2 * π / 3 - π * (2 - 3 * p + p ^ 3) = π * (3 * p - p ^ 3 - 4 / 3) := by
  ring

/-- For two scallops of radii a and b, the mean cubed radius minus the product of the mean radius and the mean squared radius is (a − b)²(a + b)/4. -/
theorem mean_cube_sub_mean_mul_mean_square_of_two_radii (a b : ℝ) (ha : 0 < a) (hb : 0 < b) :
    (a ^ 3 + b ^ 3) / 2 - (a + b) / 2 * (a ^ 2 + b ^ 2) / 2 = (a - b) ^ 2 * (a + b) / 4 := by
  ring

end CoverageOfTitaniumByHemisphericalCu
